import Mathlib

/-!
# Heat exchange in a double-layer counterflow cooler

Two liquid streams of equal capacity rate C flow in opposite directions through stacked cavities and enter at the same temperature T_in. Heat W enters stream 1 uniformly along its length, and the streams exchange heat through a uniformly spread total conductance K. The state is steady, properties are constant, and there is no lengthwise conduction or outside loss.

The position x, scaled by the cavity length, runs from 0 (inlet of stream 1) to 1 (inlet of stream 2). N = K/C. th1 and th2 are the bulk temperature rises above T_in, times C/W. ac is the slope of th1 at x = 0; dl is the position where th1 = th2. fout is the heat passing from stream 1 to stream 2 beyond dl, and fback the heat returning before dl, both divided by W. pkout is th1 at x = 1. xst is the position where the slope of th1 vanishes, and pkin is th1 there.
-/

open Real

namespace HeatExchangeInADoubleLayer

/-- The temperature profile of stream 2 satisfies its heat balance: the derivative of th2 with respect to x equals −N (th1 − th2). -/
theorem stream2_profile_satisfies_heat_balance (x N ac th1 dl th2 : ℝ) (hx : 0 < x) (hN : 0 < N)
    (eac : ac = (N ^ 2 + 2 * N + 2) / (2 * (N + 1))) (eth1 : th1 = ac * x - N * x ^ 2 / 2)
    (edl : dl = N / (2 * (N + 1))) (eth2 : th2 = dl * (1 + N * x) - N * x ^ 2 / 2) :
    deriv (fun x ↦ N / (2 * (N + 1)) * (1 + N * x) - N * x ^ 2 / 2) x = (-N) * (th1 - th2) := by
  subst eth2 edl eth1 eac
  have hder : HasDerivAt (fun x ↦ N / (2 * (N + 1)) * (1 + N * x) - N * x ^ 2 / 2) _ x :=
    ((((hasDerivAt_id' _).const_mul N).const_add 1).const_mul (N / (2 * (N + 1)))).fun_sub ((((hasDerivAt_id' _).fun_pow 2).const_mul N).div_const 2)
  rw [hder.deriv]
  field_simp
  ring

/-- The profile of stream 2 gives zero temperature rise at its inlet, x = 1. -/
theorem stream2_profile_satisfies_inlet_condition (N : ℝ) (hN : 0 < N) :
    N / (2 * (N + 1)) * (1 + N * 1) - N * 1 ^ 2 / 2 = 0 := by
  field_simp
  ring

/-- At the outlet of stream 1, x = 1, its profile gives the scaled temperature rise (N + 2)/(2(N + 1)). -/
theorem stream1_outlet_temperature (N pkout : ℝ) (hN : 0 < N) (epkout : pkout = (N + 2) / (2 * (N + 1))) :
    (N ^ 2 + 2 * N + 2) / (2 * (N + 1)) * 1 - N * 1 ^ 2 / 2 = pkout := by
  subst epkout
  field_simp
  ring

/-- The scaled temperature rises of the two streams at their outlets add up to 1, so together the streams carry off the whole heat W. -/
theorem outlet_temperature_rises_sum_to_one (N : ℝ) (hN : 0 < N) :
    (N ^ 2 + 2 * N + 2) / (2 * (N + 1)) * 1 - N * 1 ^ 2 / 2 + (N / (2 * (N + 1)) * (1 + N * 0) - N * 0 ^ 2 / 2) = 1 := by
  field_simp
  ring

/-- The heat given to stream 2 minus the heat it returns, in units of W, equals dl = N/(2(N + 1)). -/
theorem net_transferred_heat_eq_dl (N dl fback fout : ℝ) (hN : 0 < N) (edl : dl = N / (2 * (N + 1)))
    (efback : fback = N ^ 3 / (8 * (N + 1) ^ 2)) (efout : fout = N * (1 - dl) ^ 2 / 2) :
    fout - fback = dl := by
  subst efout efback edl
  field_simp
  ring

/-- At x = xst, the profile of stream 1 has the value (N² + 2N + 2)²/(8N(N + 1)²). -/
theorem stream1_temperature_at_stationary_point (N pkin xst : ℝ) (hN : 0 < N)
    (epkin : pkin = (N ^ 2 + 2 * N + 2) ^ 2 / (8 * N * (N + 1) ^ 2))
    (exst : xst = (N ^ 2 + 2 * N + 2) / (2 * N * (N + 1))) :
    (N ^ 2 + 2 * N + 2) / (2 * (N + 1)) * xst - N * xst ^ 2 / 2 = pkin := by
  subst exst epkin
  field_simp
  ring

end HeatExchangeInADoubleLayer
